import Mathlib

/-!
# Injected electrons and deep traps in an insulating film

An insulating film of thickness Lx and permittivity ep carries a steady one-dimensional electron current from cathode to anode. Electrons of charge −q move by drift alone, with constant mobility mob. Traps of uniform density Ns are neutral when empty and hold one electron when filled; there is no other charge.

The mobile electron density is n, or ns where it is expressed through current and field. Traps capture electrons with rate coefficient cc, and Ms is the release coefficient divided by cc. The field scale is Fs = q·Ns·Lx/ep, and the current density scale is Js = q·mob·Ms·Fs. The field magnitude divided by Fs is f, the magnitude of the current density divided by Js is j, and p stands for Ms/Ns. Position is measured from the cathode towards the anode.
-/

open Real

namespace InjectedElectronsAndDeepTrapsIn

/-- When the density of filled traps is Ns·n/(n + Ms), the capture rate of electrons equals their release rate, which is cc·Ms times that density. -/
theorem capture_rate_eq_release_rate (Ns Ms n cc : ℝ) (hNs : 0 < Ns) (hMs : 0 < Ms) (hn : 0 < n) (hcc : 0 < cc) :
    cc * n * (Ns - Ns * n / (n + Ms)) = cc * Ms * Ns * n / (n + Ms) := by
  field_simp
  ring

/-- The expression that Gauss's law gives for the slope of the field magnitude from cathode to anode, q/ep times the density of mobile and trapped electrons, becomes (Ms/Ns)·j/f + j/(j + f) when multiplied by Lx/Fs. -/
theorem scaled_gauss_expression_for_field_magnitude (j f q mob Ns Ms ep Lx Fs Js ns : ℝ) (hj : 0 < j) (hf : 0 < f) (hq : 0 < q)
    (hmob : 0 < mob) (hNs : 0 < Ns) (hMs : 0 < Ms) (hep : 0 < ep) (hLx : 0 < Lx)
    (eFs : Fs = q * Ns * Lx / ep) (eJs : Js = q * mob * Ms * Fs)
    (ens : ns = Js * j / (q * mob * Fs * f)) :
    Lx / Fs * q / ep * (ns + Ns * ns / (ns + Ms)) = Ms / Ns * j / f + j / (j + f) := by
  subst ens eJs eFs
  field_simp

/-- At fixed scaled field magnitude f, the derivative of p·j/f + j/(j + f) with respect to the scaled current density j is p/f + f/(j + f)². -/
theorem deriv_scaled_gauss_expression_wrt_current (j f p : ℝ) (hj : 0 < j) (hf : 0 < f) (hp : 0 < p) :
    deriv (fun j ↦ p * j / f + j / (j + f)) j = p / f + f / (j + f) ^ 2 := by
  have hder : HasDerivAt (fun j ↦ p * j / f + j / (j + f)) _ j :=
    (((hasDerivAt_id' _).const_mul p).div_const f).fun_add ((hasDerivAt_id' _).fun_div ((hasDerivAt_id' _).add_const f) (by positivity))
  rw [hder.deriv]
  ring

end InjectedElectronsAndDeepTrapsIn
